import Mathlib

/-!
# Phonon scattering by disorder in an InAs–InP alloy

The alloy InAs₁₋ᵧPᵧ is modelled as an ordered, isotropic crystal with mean masses, plus uncorrelated disorder that scatters phonons. Its three acoustic branches share the sound speed vs, and the angular frequency w is vs times the wave number. The density of modes per volume is then g = 3w²/(2π²vs³). The golden rule gives the disorder scattering rate (π/6)·Vs·Γ·w²·g, where Vs is the volume of a primitive cell and Γ is the dimensionless disorder parameter.

The phosphorus fraction is y, and m0 and m1 are the masses of a primitive cell of InAs and of InP. The mean cell mass is m0 + (m1 − m0)y. The mass part of Γ is y(1 − y) times the square of (m0 − m1) divided by the mean cell mass.
-/

open Real

namespace PhononScatteringByDisorderInAn

/-- With the density of modes inserted, the golden-rule disorder scattering rate divided by Γ equals Vs·w⁴/(4π·vs³). -/
theorem disorder_scattering_rate_div_gamma (w vs Vs : ℝ) (hw : 0 < w) (hvs : 0 < vs) (hVs : 0 < Vs) :
    π / 6 * Vs * w ^ 2 * 3 * w ^ 2 / (2 * π ^ 2 * vs ^ 3) = Vs * w ^ 4 / (4 * π * vs ^ 3) := by
  field_simp
  ring

/-- The mass part of Γ, divided by the constant (m0 − m1)², has the derivative (m0 − (m0 + m1)y)/(m0 + (m1 − m0)y)³ with respect to the phosphorus fraction y. -/
theorem deriv_mass_disorder_wrt_phosphorus_fraction (m0 m1 y : ℝ) (hm0 : 0 < m0) (hm1 : 0 < m1) (hy : 0 < y)
    (hne : (m0 + (m1 - m0) * y) ^ 2 ≠ 0) (hne1 : (m0 + (m1 - m0) * y) ^ 3 ≠ 0) :
    deriv (fun y ↦ y * (1 - y) / (m0 + (m1 - m0) * y) ^ 2) y = (m0 - (m0 + m1) * y) / (m0 + (m1 - m0) * y) ^ 3 := by
  have hder : HasDerivAt (fun y ↦ y * (1 - y) / (m0 + (m1 - m0) * y) ^ 2) _ y :=
    ((hasDerivAt_id' _).fun_mul ((hasDerivAt_id' _).const_sub 1)).fun_div ((((hasDerivAt_id' _).const_mul (m1 - m0)).const_add m0).fun_pow 2) hne
  rw [hder.deriv]
  grind

end PhononScatteringByDisorderInAn
